import Mathlib

/-!
# Trap filling and on-resistance in a switched gallium nitride transistor

A gallium nitride transistor in a converter fills a set of identical traps while it blocks and empties them while it conducts. Emission during blocking and capture during conduction are neglected, switching transitions take no time, and the capture and emission times are constant. Then a = exp(−t_off/τ_c) is the factor by which the empty fraction of the traps shrinks during the blocking time t_off, and b = exp(−t_on/τ_e) is the factor by which the filled fraction shrinks during the conducting time t_on. Here τ_c is the capture time and τ_e the emission time.

For the resistance, f is the filled fraction of the traps, and k is the ratio of trap density per area to the channel electron density with empty traps. Each trapped electron removes one channel electron, the traps are spread evenly along the channel section, and the mobility is fixed. The resistance of the section relative to its value with empty traps is then 1/(1 − k f).
-/

open Real

namespace TrapFillingAndOnResistanceIn

/-- If the filled fraction at turn-on is (1 − a)/(1 − a b), one conducting interval followed by one blocking interval brings it back to the same value. -/
theorem turn_on_occupancy_repeats_after_one_period (a b : ℝ) (ha : 0 < a) (hb : 0 < b) (hne : 1 - a * b ≠ 0) :
    1 - a * (1 - b * (1 - a) / (1 - a * b)) = (1 - a) / (1 - a * b) := by
  field_simp
  ring

/-- The derivative of the relative resistance 1/(1 − k f) with respect to the filled fraction f is k/(1 − k f)². -/
theorem deriv_relative_resistance_wrt_filled_fraction (f k : ℝ) (hf : 0 < f) (hk : 0 < k) (hne : 1 - k * f ≠ 0) (hne1 : (1 - k * f) ^ 2 ≠ 0) :
    deriv (fun f ↦ 1 / (1 - k * f)) f = k / (1 - k * f) ^ 2 := by
  have hder : HasDerivAt (fun f ↦ 1 / (1 - k * f)) _ f :=
    (hasDerivAt_const _ 1).fun_div (((hasDerivAt_id' _).const_mul k).const_sub 1) hne
  rw [hder.deriv]
  ring

end TrapFillingAndOnResistanceIn
